import Mathlib

/-!
# Azimuthal curvature correction to the Czochralski meniscus height

A Czochralski crystal of radius R lifts a static, axisymmetric meniscus from an unbounded melt of uniform surface tension and density. The capillary length ℓ is small compared with R. At the triple line, where melt and crystal meet, the meniscus makes the angle ph with the horizontal; uu = cos(ph/2) and vv = sin(ph/2).

The shape factor is the azimuthal curvature averaged over the meniscus height, divided by its value at the triple line. Its large-radius limit is kS = 1/3 + 1/(3·uu·(1 + uu)). Assuming that this curvature varies linearly with height gives 1/2 instead. D1 = −vv·uu·(2·kS − 1) is the first-order correction, in units of ℓ²/R, to be added to the triple-line height obtained from that linear assumption. The theorems take these expressions for kS and D1 as hypotheses.
-/

open Real

namespace AzimuthalCurvatureCorrectionToTheCzochralski

/-- The relative excess 2·kS − 1 of the large-radius shape factor over the linear-assumption value 1/2 equals (1 − uu)(2 + uu)/(3·uu·(1 + uu)), for ph > 0 and a nonzero denominator. -/
theorem shape_factor_relative_excess_factored (ph uu kS : ℝ) (hph : 0 < ph) (hne : 3 * uu * (1 + uu) ≠ 0) (euu : uu = cos (ph / 2))
    (ekS : kS = 1 / 3 + 1 / (3 * uu * (1 + uu))) :
    2 * kS - 1 = (1 - uu) * (2 + uu) / (3 * uu * (1 + uu)) := by
  subst ekS euu
  grind

/-- The first-order height correction D1 = −vv·uu·(2·kS − 1), in units of ℓ²/R, equals −vv·(1 − uu)(2 + uu)/(3·(1 + uu)), for ph > 0 and nonzero uu and 1 + uu. -/
theorem first_height_correction_closed_form (ph uu kS vv D1 : ℝ) (hph : 0 < ph) (hne : 3 * uu * (1 + uu) ≠ 0)
    (hne1 : 3 * (1 + uu) ≠ 0) (euu : uu = cos (ph / 2))
    (ekS : kS = 1 / 3 + 1 / (3 * uu * (1 + uu))) (evv : vv = sin (ph / 2))
    (eD1 : D1 = (-vv) * uu * (2 * kS - 1)) :
    D1 = (-vv) * (1 - uu) * (2 + uu) / (3 * (1 + uu)) := by
  subst eD1 evv ekS euu
  grind

end AzimuthalCurvatureCorrectionToTheCzochralski
